import Mathlib

/-!
# Shear-lag stress in a bonded film strip

An elastic film strip of thickness hh is bonded to a compliant elastic layer of thickness tt on a rigid base. The film carries a uniform equi-biaxial tensile stress s0 until the tractions on its end faces, at distance L either side of the centre, are removed. The strip keeps its length in the long direction, the film stays flat and its displacement is uniform through its thickness. The layer is treated as carrying shear only, and the bonds do not slip.

x is the position across the strip, measured from its centre, and u the film's displacement along x from the state before release. sg is the film's normal stress along x after release, Ep its plane-strain modulus E/(1 − ν²), with Young's modulus E and Poisson ratio ν, and Gs the layer's shear modulus. The shear-lag length is l = √(Ep·hh·tt/Gs).
-/

open Real

namespace ShearLagStressInABonded

/-- With the displacement u = −(s0·l/Ep)·sinh(x/l)/cosh(L/l), the film's elastic law s0 + Ep·du/dx gives the stress sg = s0·(1 − cosh(x/l)/cosh(L/l)). -/
theorem film_stress_from_displacement (x l L s0 Ep sg : ℝ) (hx : 0 < x) (hl : 0 < l) (hL : 0 < L) (hs0 : 0 < s0) (hEp : 0 < Ep)
    (esg : sg = s0 * (1 - cosh (x / l) / cosh (L / l))) :
    s0 + Ep * deriv (fun x ↦ (-s0) * l / Ep * sinh (x / l) / cosh (L / l)) x = sg := by
  subst esg
  have hder : HasDerivAt (fun x ↦ (-s0) * l / Ep * sinh (x / l) / cosh (L / l)) _ x :=
    (((hasDerivAt_id' _).div_const l).sinh.const_mul ((-s0) * l / Ep)).div_const (cosh (L / l))
  rw [hder.deriv]
  field_simp
  ring

/-- The stress profile s0·(1 − cosh(x/l)/cosh(L/l)) vanishes at the edge x = L. -/
theorem film_stress_zero_at_edge (l L s0 : ℝ) (hl : 0 < l) (hL : 0 < L) (hs0 : 0 < s0) :
    s0 * (1 - cosh (L / l) / cosh (L / l)) = 0 := by
  field_simp
  ring

/-- For the stress profile s0·(1 − cosh(x/l)/cosh(L/l)) and the displacement u = −(s0·l/Ep)·sinh(x/l)/cosh(L/l), the film thickness times the derivative of the stress with respect to x equals the layer's shear stress Gs·u/tt. -/
theorem film_force_gradient_eq_layer_shear (x l L s0 Ep hh tt Gs u : ℝ) (hx : 0 < x) (hl : 0 < l) (hL : 0 < L) (hs0 : 0 < s0)
    (hEp : 0 < Ep) (hhh : 0 < hh) (htt : 0 < tt) (eGs : Gs = Ep * hh * tt / l ^ 2)
    (eu : u = (-s0) * l / Ep * sinh (x / l) / cosh (L / l)) :
    hh * deriv (fun x ↦ s0 * (1 - cosh (x / l) / cosh (L / l))) x = Gs * u / tt := by
  subst eu eGs
  have hder : HasDerivAt (fun x ↦ s0 * (1 - cosh (x / l) / cosh (L / l))) _ x :=
    ((((hasDerivAt_id' _).div_const l).cosh.div_const (cosh (L / l))).const_sub 1).const_mul s0
  rw [hder.deriv]
  field_simp

end ShearLagStressInABonded
